import Mathlib

/-!
# Two-phonon thermal diffuse scattering: convolution form and ratio to one-phonon scattering

In a harmonic monatomic crystal of N atoms, the n-phonon intensity at scattering vector Q, divided by Nf²e^(−2W) (f scattering amplitude, e^(−2W) Debye–Waller factor), is Σₗ (Cₗⁿ/n!) e^(iQ·Rₗ). The displacement correlation between sites 0 and Rₗ is Cₗ = ⟨(Q·u₀)(Q·uₗ)⟩ = (1/N) Σₖ g(k) e^(ik·Rₗ).

For a four-site ring with unit spacing, g0, g1, g2 are g at k = 0, ±π/2, π, and K0, K2 are C₀, C₂. At phase wavevector π/2, sites 1 and 3 cancel.

In three dimensions, q is the small distance from Q to a reciprocal lattice vector G ≠ 0, and va is the volume per atom. Classical acoustic modes with common speed v give g(k) ≈ A/k², where A = k_BT·G²/(Mv²), with temperature T and atomic mass M. The integral ∫d³k/(k²|q−k|²) = π³/q is taken as given.
-/

open Real

namespace TwoPhononThermalDiffuseScatteringConvolution

/-- On a four-site ring at phase wavevector π/2, the two-phonon lattice sum (K0² − K2²)/2 equals the convolution (1/8) Σₖ g(k) g(π/2 − k) over the four allowed wavevectors. -/
theorem two_phonon_sum_eq_convolution_on_four_site_ring (g0 g1 g2 K0 K2 : ℝ) (hg0 : 0 < g0) (hg1 : 0 < g1) (hg2 : 0 < g2)
    (eK0 : K0 = (g0 + 2 * g1 + g2) / 4) (eK2 : K2 = (g0 - 2 * g1 + g2) / 4) :
    (K0 ^ 2 - K2 ^ 2) / 2 = (g0 * g1 + g1 * g0 + g2 * g1 + g1 * g2) / 8 := by
  subst eK2 eK0
  ring

/-- Near a Bragg peak, the leading two-phonon term va/(2(2π)³) · A² · π³/q divided by the one-phonon term A/q² equals va·A·q/16. -/
theorem ratio_of_leading_two_phonon_to_one_phonon_term (q va A : ℝ) (hq : 0 < q) (hva : 0 < va) (hA : 0 < A) :
    va / (2 * (2 * π) ^ 3) * A ^ 2 * π ^ 3 / q / (A / q ^ 2) = va * A * q / 16 := by
  field_simp
  ring

end TwoPhononThermalDiffuseScatteringConvolution
